import Mathlib

/-!
# Two derivatives for the ionised-impurity mobility of a degenerate electron gas

Electrons in a single isotropic parabolic band at zero temperature, a model of La-doped BaSnO₃, scatter off fixed, randomly placed ions. Screening is treated in the linear Thomas–Fermi approximation and scattering in the first Born approximation.

Here ms is the effective mass m*, hb is the reduced Planck constant ħ, and En is the Fermi energy E_F. Counting both spins, the electron density is n = (2m*E_F)^(3/2)/(3π²ħ³), and the Fermi wavenumber is k_F = √(2m*E_F)/ħ. The density of states dn/dE_F sets the Thomas–Fermi screening wavenumber q_TF.

The variable x is the dimensionless ratio 4k_F²/q_TF², and log is the natural logarithm. The momentum relaxation rate contains the factor F(x) = ln(1 + x) − x/(1 + x), whose derivative enters the density dependence of the mobility. The theorems compute dn/dE_F and dF/dx.
-/

open Real

namespace TwoDerivativesForTheIonisedImpurity

/-- For positive m*, ħ and E_F, the derivative of the electron density (2m*E_F)^(3/2)/(3π²ħ³) with respect to the Fermi energy is m*√(2m*E_F)/(π²ħ³). -/
theorem density_of_states_at_fermi_energy (ms hb En : ℝ) (hms : 0 < ms) (hhb : 0 < hb) (hEn : 0 < En) :
    deriv (fun En ↦ (√(2 * ms * En)) ^ 3 / (3 * π ^ 2 * hb ^ 3)) En = ms * √(2 * ms * En) / (π ^ 2 * hb ^ 3) := by
  have hder : HasDerivAt (fun En ↦ (√(2 * ms * En)) ^ 3 / (3 * π ^ 2 * hb ^ 3)) _ En :=
    ((((hasDerivAt_id' _).const_mul (2 * ms)).sqrt (by positivity)).fun_pow 3).div_const (3 * π ^ 2 * hb ^ 3)
  rw [hder.deriv]
  field_simp
  ring

/-- For x > 0, the factor F(x) = ln(1 + x) − x/(1 + x) in the relaxation rate has the derivative F′(x) = x/(1 + x)². -/
theorem deriv_screened_scattering_factor (x : ℝ) (hx : 0 < x) :
    deriv (fun x ↦ log (1 + x) - x / (1 + x)) x = x / (1 + x) ^ 2 := by
  have hder : HasDerivAt (fun x ↦ log (1 + x) - x / (1 + x)) _ x :=
    (((hasDerivAt_id' _).const_add 1).log (by positivity)).fun_sub ((hasDerivAt_id' _).fun_div ((hasDerivAt_id' _).const_add 1) (by positivity))
  rw [hder.deriv]
  field_simp
  ring

end TwoDerivativesForTheIonisedImpurity
